import Mathlib

/-!
# Variance of F² in a product state of two angular momenta

An atom with two angular momenta j_A and j_B (nuclear and electronic, in either order, in units of ħ) is prepared in a product state with projections w and z respectively, treated as real numbers. The total angular momentum F is then measured. Write x = j_A(j_A+1) and y = j_B(j_B+1).

The following is taken as given. The operator F² has the mean E = x + y + 2wz, so ∂E/∂w = 2z and ∂E/∂z = 2w. Its ladder terms j_A₊j_B₋ and j_A₋j_B₊ produce two orthogonal states with squared amplitudes (x − w² − w)(y − z² + z) and (x − w² + w)(y − z² − z). Their sum is the variance V of F². Derivatives of V are taken with respect to one projection, with the other projection, x and y held fixed.
-/

open Real

namespace VarianceOfFInAProduct

/-- The squared amplitudes of the two ladder terms of F² add up to 2(x − w²)(y − z²) − 2wz, the expression for the variance V. -/
theorem variance_from_squared_ladder_amplitudes (w x y z : ℝ) :
    (x - w ^ 2 - w) * (y - z ^ 2 + z) + (x - w ^ 2 + w) * (y - z ^ 2 - z) = 2 * (x - w ^ 2) * (y - z ^ 2) - 2 * w * z := by
  ring

/-- For V = 2(x − w²)(y − z²) − 2wz, the combination 2z ∂V/∂z − 2w ∂V/∂w, which is the Jacobian determinant of the mean and variance (E, V) with respect to the projections (w, z), equals 8(yw² − xz²). -/
theorem jacobian_of_mean_and_variance_in_projections (w x y z : ℝ) :
    2 * z * deriv (fun z ↦ 2 * (x - w ^ 2) * (y - z ^ 2) - 2 * w * z) z - 2 * w * deriv (fun w ↦ 2 * (x - w ^ 2) * (y - z ^ 2) - 2 * w * z) w = 8 * (y * w ^ 2 - x * z ^ 2) := by
  have hder1 : HasDerivAt (fun z ↦ 2 * (x - w ^ 2) * (y - z ^ 2) - 2 * w * z) _ z :=
    ((((hasDerivAt_id' _).fun_pow 2).const_sub y).const_mul (2 * (x - w ^ 2))).fun_sub ((hasDerivAt_id' _).const_mul (2 * w))
  have hder2 : HasDerivAt (fun w ↦ 2 * (x - w ^ 2) * (y - z ^ 2) - 2 * w * z) _ w :=
    (((((hasDerivAt_id' _).fun_pow 2).const_sub x).const_mul 2).mul_const (y - z ^ 2)).fun_sub (((hasDerivAt_id' _).const_mul 2).mul_const z)
  rw [hder1.deriv, hder2.deriv]
  ring

end VarianceOfFInAProduct
